import Mathlib

/-!
# Hydrogen collection under a cap: lag share and scaling of the incubation time

Hydrogen diffuses from a surface through an initially empty, homogeneous cap and collects at a buried plane, which acts as a perfect sink. L is the thickness of the cap, Ds the constant diffusivity, cs the constant hydrogen concentration at the surface (atoms per volume), and Qs the threshold amount collected per area at which a blister starts. All four are positive. At late times the collected amount approaches a straight line in time. The incubation time tl is the time at which this line reaches Qs: tl = L²/(6 Ds) + Qs L/(Ds cs). Its first term is the lag, its second the collection time at steady flux. The number fs stands for 1/(1 + 6 Qs/(cs L)). The formulas for tl and fs are taken as premises.
-/

open Real

namespace HydrogenCollectionUnderACapLag

/-- The lag L²/(6 Ds) divided by the incubation time tl equals fs. -/
theorem lag_share_of_incubation_time (L Ds cs Qs fs tl : ℝ) (hL : 0 < L) (hDs : 0 < Ds) (hcs : 0 < cs) (hQs : 0 < Qs)
    (efs : fs = 1 / (1 + 6 * Qs / (cs * L)))
    (etl : tl = L ^ 2 / (6 * Ds) + Qs * L / (Ds * cs)) :
    L ^ 2 / (6 * Ds) / tl = fs := by
  subst etl efs
  field_simp

/-- Doubling the cap thickness at fixed diffusivity, surface concentration and threshold multiplies the incubation time by 2(1 + fs), where fs is the lag share before the doubling. -/
theorem incubation_time_ratio_of_doubled_thickness (L Ds cs Qs fs tl : ℝ) (hL : 0 < L) (hDs : 0 < Ds) (hcs : 0 < cs) (hQs : 0 < Qs)
    (efs : fs = 1 / (1 + 6 * Qs / (cs * L)))
    (etl : tl = L ^ 2 / (6 * Ds) + Qs * L / (Ds * cs)) :
    ((2 * L) ^ 2 / (6 * Ds) + Qs * (2 * L) / (Ds * cs)) / tl = 2 * (1 + fs) := by
  subst etl efs
  field_simp
  ring

/-- Doubling the surface concentration at fixed thickness, diffusivity and threshold multiplies the incubation time by (1 + fs)/2, where fs is the lag share before the doubling. -/
theorem incubation_time_ratio_of_doubled_surface_concentration (L Ds cs Qs fs tl : ℝ) (hL : 0 < L) (hDs : 0 < Ds) (hcs : 0 < cs) (hQs : 0 < Qs)
    (efs : fs = 1 / (1 + 6 * Qs / (cs * L)))
    (etl : tl = L ^ 2 / (6 * Ds) + Qs * L / (Ds * cs)) :
    (L ^ 2 / (6 * Ds) + Qs * L / (Ds * (2 * cs))) / tl = (1 + fs) / 2 := by
  subst etl efs
  field_simp
  ring

end HydrogenCollectionUnderACapLag
